import Mathlib

/-!
# Viscous sintering and cooling of fumed silica

Hot silica aggregates of touching spheres coarsen by viscous flow driven by surface tension, and cooling slows this growth. V is the fixed silica volume, g the surface tension, h the viscosity, held constant during growth, and t the time. The primary diameter is six times the volume divided by the surface area. It is dlin for the aggregate. A long rod has diameter wrod and a wide plate has thickness hpl, with end faces and edges neglected. w0 is the value of the respective length at t = 0.

For cooling, Tv is the temperature, qs the constant cooling rate and b = E/R, with the molar activation energy E of an Arrhenius viscosity and the gas constant R. With the starting temperature T₀, xs = E/(R T₀), and s is the time since cooling began divided by R T₀²/(qs E).
-/

open Real

namespace ViscousSinteringAndCoolingOfFumed

/-- If the primary diameter grows linearly at the rate g/h, the surface area decreases at a rate equal to the area divided by the sintering time h·dlin/g. -/
theorem linear_diameter_growth_satisfies_area_relaxation (t g h V w0 dlin : ℝ) (ht : 0 < t) (hg : 0 < g) (hh : 0 < h) (hV : 0 < V) (hw0 : 0 < w0)
    (edlin : dlin = w0 + g * t / h) :
    deriv (fun t ↦ 6 * V / (w0 + g * t / h)) t = (-(6 * V / dlin)) / (h * dlin / g) := by
  subst edlin
  have hder : HasDerivAt (fun t ↦ 6 * V / (w0 + g * t / h)) _ t :=
    (hasDerivAt_const _ (6 * V)).fun_div ((((hasDerivAt_id' _).const_mul g).div_const h).const_add w0) (by positivity)
  rw [hder.deriv]
  field_simp
  ring

/-- For a primary diameter growing at the rate g/h, the surface energy released per unit time equals the viscous dissipation of a flow whose root-mean-square principal strain rate is the relative growth rate of the diameter. -/
theorem surface_power_eq_viscous_dissipation_aggregate (t g h V w0 dlin : ℝ) (ht : 0 < t) (hg : 0 < g) (hh : 0 < h) (hV : 0 < V) (hw0 : 0 < w0)
    (edlin : dlin = w0 + g * t / h) :
    (-g) * deriv (fun t ↦ 6 * V / (w0 + g * t / h)) t = 6 * h * V * (deriv (fun t ↦ w0 + g * t / h) t / dlin) ^ 2 := by
  subst edlin
  have hder1 : HasDerivAt (fun t ↦ 6 * V / (w0 + g * t / h)) _ t :=
    (hasDerivAt_const _ (6 * V)).fun_div ((((hasDerivAt_id' _).const_mul g).div_const h).const_add w0) (by positivity)
  have hder2 : HasDerivAt (fun t ↦ w0 + g * t / h) _ t :=
    (((hasDerivAt_id' _).const_mul g).div_const h).const_add w0
  rw [hder1.deriv, hder2.deriv]
  field_simp
  ring

/-- For a long rod whose diameter grows at the rate g/(3h), the surface energy released per unit time equals the viscous dissipation. The principal strain rates are in the ratio 1 : 1 : −2. -/
theorem surface_power_eq_viscous_dissipation_rod (t g h V w0 wrod : ℝ) (ht : 0 < t) (hg : 0 < g) (hh : 0 < h) (hV : 0 < V) (hw0 : 0 < w0)
    (ewrod : wrod = w0 + g * t / (3 * h)) :
    (-g) * deriv (fun t ↦ 4 * V / (w0 + g * t / (3 * h))) t = 2 * h * V * (1 + 1 + 4) * (deriv (fun t ↦ w0 + g * t / (3 * h)) t / wrod) ^ 2 := by
  subst ewrod
  have hder1 : HasDerivAt (fun t ↦ 4 * V / (w0 + g * t / (3 * h))) _ t :=
    (hasDerivAt_const _ (4 * V)).fun_div ((((hasDerivAt_id' _).const_mul g).div_const (3 * h)).const_add w0) (by positivity)
  have hder2 : HasDerivAt (fun t ↦ w0 + g * t / (3 * h)) _ t :=
    (((hasDerivAt_id' _).const_mul g).div_const (3 * h)).const_add w0
  rw [hder1.deriv, hder2.deriv]
  field_simp
  ring

/-- When the rod diameter grows at the rate g/(3h), the primary diameter, which is 3/2 of the rod diameter, grows at the rate g/(2h). -/
theorem primary_diameter_growth_rate_rod (t g h w0 : ℝ) (ht : 0 < t) (hg : 0 < g) (hh : 0 < h) (hw0 : 0 < w0) :
    deriv (fun t ↦ 3 * (w0 + g * t / (3 * h)) / 2) t = g / (2 * h) := by
  have hder : HasDerivAt (fun t ↦ 3 * (w0 + g * t / (3 * h)) / 2) _ t :=
    (((((hasDerivAt_id' _).const_mul g).div_const (3 * h)).const_add w0).const_mul 3).div_const 2
  rw [hder.deriv]
  ring

/-- For a wide plate whose thickness grows at the rate 2g/(3h), the surface energy released per unit time equals the viscous dissipation. The principal strain rates are in the ratio 1 : −1/2 : −1/2. -/
theorem surface_power_eq_viscous_dissipation_plate (t g h V w0 hpl : ℝ) (ht : 0 < t) (hg : 0 < g) (hh : 0 < h) (hV : 0 < V) (hw0 : 0 < w0)
    (ehpl : hpl = w0 + 2 * g * t / (3 * h)) :
    (-g) * deriv (fun t ↦ 2 * V / (w0 + 2 * g * t / (3 * h))) t = 2 * h * V * (1 + 1 / 4 + 1 / 4) * (deriv (fun t ↦ w0 + 2 * g * t / (3 * h)) t / hpl) ^ 2 := by
  subst ehpl
  have hder1 : HasDerivAt (fun t ↦ 2 * V / (w0 + 2 * g * t / (3 * h))) _ t :=
    (hasDerivAt_const _ (2 * V)).fun_div ((((hasDerivAt_id' _).const_mul (2 * g)).div_const (3 * h)).const_add w0) (by positivity)
  have hder2 : HasDerivAt (fun t ↦ w0 + 2 * g * t / (3 * h)) _ t :=
    (((hasDerivAt_id' _).const_mul (2 * g)).div_const (3 * h)).const_add w0
  rw [hder1.deriv, hder2.deriv]
  field_simp
  ring

/-- When the plate thickness grows at the rate 2g/(3h), the primary diameter, which is three times the thickness, grows at the rate 2g/h. -/
theorem primary_diameter_growth_rate_plate (t g h w0 : ℝ) (ht : 0 < t) (hg : 0 < g) (hh : 0 < h) (hw0 : 0 < w0) :
    deriv (fun t ↦ 3 * (w0 + 2 * g * t / (3 * h))) t = 2 * g / h := by
  have hder : HasDerivAt (fun t ↦ 3 * (w0 + 2 * g * t / (3 * h))) _ t :=
    ((((hasDerivAt_id' _).const_mul (2 * g)).div_const (3 * h)).const_add w0).const_mul 3
  rw [hder.deriv]
  ring

/-- On cooling at the rate qs, the Arrhenius factor exp(−b/Tv) of the fluidity (the inverse viscosity) has the time derivative −qs·b/Tv² times the factor itself. -/
theorem arrhenius_fluidity_factor_rate_under_cooling (b Tv qs : ℝ) (hb : 0 < b) (hTv : 0 < Tv) (hqs : 0 < qs) :
    (-qs) * deriv (fun Tv ↦ exp ((-b) / Tv)) Tv = (-qs) * b / Tv ^ 2 * exp ((-b) / Tv) := by
  have hder : HasDerivAt (fun Tv ↦ exp ((-b) / Tv)) _ Tv :=
    ((hasDerivAt_const _ (-b)).fun_div (hasDerivAt_id' _) (by positivity)).exp
  rw [hder.deriv]
  ring

/-- With the temperature at the fraction 1 − s/xs of its starting value, the Arrhenius exponent of the viscosity relative to the start of cooling equals s/(1 − s/xs). -/
theorem viscosity_exponent_under_linear_cooling (s xs : ℝ) (hs : 0 < s) (hxs : 0 < xs) (hne : 1 - s / xs ≠ 0) :
    xs * (1 / (1 - s / xs) - 1) = s / (1 - s / xs) := by
  grind

end ViscousSinteringAndCoolingOfFumed
